import Mathlib

/-!
# Fields in a ferroelectric film with a charged domain wall and trapped charge

A film of thickness L and permittivity ep lies between electrodes at x = ±L/2, with applied field Ea (voltage/L). A planar head-to-head wall at u separates polarisation +P (left) from −P (right) and carries net charge q, including electrons moving with it. Trapped electrons form a fixed sheet of charge −sg at s. Charges are per unit area. With grounded electrodes, a unit sheet at u produces the potential gL = (L/2+x)(L/2−u)/(ep·L) on its left and gR = (L/2+u)(L/2−x)/(ep·L) on its right. Fields superpose. Fa and Fc are the fields left and right of both sheets; Qel is the left electrode's charge. The theorems take L, ep, Ea, P, q, sg and the positions x, u, s positive; mid-film formulas have 0 inserted for u and s.
-/

open Real

namespace FieldsInAFerroelectricFilmWith

/-- The left branch gL of the unit-sheet potential is zero at the left electrode, x = −L/2. -/
theorem left_potential_vanishes_at_left_electrode (u L ep : ℝ) (hu : 0 < u) (hL : 0 < L) (hep : 0 < ep) :
    (L / 2 + (-L) / 2) * (L / 2 - u) / (ep * L) = 0 := by
  ring

/-- The right branch gR of the unit-sheet potential is zero at the right electrode, x = L/2. -/
theorem right_potential_vanishes_at_right_electrode (u L ep : ℝ) (hu : 0 < u) (hL : 0 < L) (hep : 0 < ep) :
    (L / 2 + u) * (L / 2 - L / 2) / (ep * L) = 0 := by
  ring

/-- The slope in x of the left branch minus that of the right branch, multiplied by ep, equals 1, as Gauss's law requires for a unit sheet. -/
theorem unit_sheet_potential_slope_drop (x u L ep : ℝ) (hx : 0 < x) (hu : 0 < u) (hL : 0 < L) (hep : 0 < ep) :
    ep * (deriv (fun x ↦ (L / 2 + x) * (L / 2 - u) / (ep * L)) x - deriv (fun x ↦ (L / 2 + u) * (L / 2 - x) / (ep * L)) x) = 1 := by
  have hder1 : HasDerivAt (fun x ↦ (L / 2 + x) * (L / 2 - u) / (ep * L)) _ x :=
    (((hasDerivAt_id' _).const_add (L / 2)).mul_const (L / 2 - u)).div_const (ep * L)
  have hder2 : HasDerivAt (fun x ↦ (L / 2 + u) * (L / 2 - x) / (ep * L)) _ x :=
    (((hasDerivAt_id' _).const_sub (L / 2)).const_mul (L / 2 + u)).div_const (ep * L)
  rw [hder1.deriv, hder2.deriv]
  field_simp
  ring

/-- The left branch of the unit-sheet potential equals L/(4·ep) − (u − x)/(2·ep) − x·u/(ep·L). -/
theorem left_potential_expanded (x u L ep gL : ℝ) (hx : 0 < x) (hu : 0 < u) (hL : 0 < L) (hep : 0 < ep)
    (egL : gL = (L / 2 + x) * (L / 2 - u) / (ep * L)) :
    gL = L / (4 * ep) - (u - x) / (2 * ep) - x * u / (ep * L) := by
  subst egL
  field_simp
  ring

/-- The right branch of the unit-sheet potential equals L/(4·ep) − (x − u)/(2·ep) − x·u/(ep·L). -/
theorem right_potential_expanded (x u L ep gR : ℝ) (hx : 0 < x) (hu : 0 < u) (hL : 0 < L) (hep : 0 < ep)
    (egR : gR = (L / 2 + u) * (L / 2 - x) / (ep * L)) :
    gR = L / (4 * ep) - (x - u) / (2 * ep) - x * u / (ep * L) := by
  subst egR
  field_simp
  ring

/-- The field of the left branch, −dgL/dx, has the uniform value (−1/2 + u/L)/ep. -/
theorem field_left_of_unit_sheet (x u L ep : ℝ) (hx : 0 < x) (hu : 0 < u) (hL : 0 < L) (hep : 0 < ep) :
    -deriv (fun x ↦ (L / 2 + x) * (L / 2 - u) / (ep * L)) x = ((-1) / 2 + u / L) / ep := by
  have hder : HasDerivAt (fun x ↦ (L / 2 + x) * (L / 2 - u) / (ep * L)) _ x :=
    (((hasDerivAt_id' _).const_add (L / 2)).mul_const (L / 2 - u)).div_const (ep * L)
  rw [hder.deriv]
  field_simp
  ring

/-- The field of the right branch, −dgR/dx, has the uniform value (1/2 + u/L)/ep. -/
theorem field_right_of_unit_sheet (x u L ep : ℝ) (hx : 0 < x) (hu : 0 < u) (hL : 0 < L) (hep : 0 < ep) :
    -deriv (fun x ↦ (L / 2 + u) * (L / 2 - x) / (ep * L)) x = (1 / 2 + u / L) / ep := by
  have hder : HasDerivAt (fun x ↦ (L / 2 + u) * (L / 2 - x) / (ep * L)) _ x :=
    (((hasDerivAt_id' _).const_sub (L / 2)).const_mul (L / 2 + u)).div_const (ep * L)
  rw [hder.deriv]
  field_simp

/-- Adding the total jump (q − sg)/ep to the field Fa left of both sheets gives Fc = Ea + q·(1/2 + u/L)/ep − sg·(1/2 + s/L)/ep. -/
theorem field_right_of_both_sheets_from_jump (u s L ep q sg Ea Fa Fc : ℝ) (hu : 0 < u) (hs : 0 < s) (hL : 0 < L) (hep : 0 < ep)
    (hq : 0 < q) (hsg : 0 < sg) (hEa : 0 < Ea)
    (eFa : Fa = Ea + q * ((-1) / 2 + u / L) / ep - sg * ((-1) / 2 + s / L) / ep)
    (eFc : Fc = Fa + (q - sg) / ep) :
    Fc = Ea + q * (1 / 2 + u / L) / ep - sg * (1 / 2 + s / L) / ep := by
  subst eFc eFa
  ring

/-- The charge on the left electrode, taken as the electric displacement ep·Fa + P next to it, equals ep·Ea + P + q·(u/L − 1/2) − sg·(s/L − 1/2). -/
theorem left_electrode_charge (u s L ep q sg Ea P Fa Qel : ℝ) (hu : 0 < u) (hs : 0 < s) (hL : 0 < L) (hep : 0 < ep)
    (hq : 0 < q) (hsg : 0 < sg) (hEa : 0 < Ea) (hP : 0 < P)
    (eFa : Fa = Ea + q * ((-1) / 2 + u / L) / ep - sg * ((-1) / 2 + s / L) / ep)
    (eQel : Qel = ep * Fa + P) :
    Qel = ep * Ea + P + q * (u / L - 1 / 2) - sg * (s / L - 1 / 2) := by
  subst eQel eFa
  field_simp
  ring

/-- With the wall and the trapped sheet both at mid-film, the expression for the field in the left domain reduces to Ea − (q − sg)/(2·ep). -/
theorem left_domain_field_at_mid_film (L ep q sg Ea : ℝ) (hL : 0 < L) (hep : 0 < ep) (hq : 0 < q) (hsg : 0 < sg) (hEa : 0 < Ea) :
    Ea + q * ((-1) / 2 + 0 / L) / ep - sg * ((-1) / 2 + 0 / L) / ep = Ea - (q - sg) / (2 * ep) := by
  ring

/-- With the wall and the trapped sheet both at mid-film, the left-domain field plus the jump (q − sg)/ep gives the right-domain field Ea + (q − sg)/(2·ep). -/
theorem right_domain_field_at_mid_film (L ep q sg Ea : ℝ) (hL : 0 < L) (hep : 0 < ep) (hq : 0 < q) (hsg : 0 < sg) (hEa : 0 < Ea) :
    Ea + q * ((-1) / 2 + 0 / L) / ep - sg * ((-1) / 2 + 0 / L) / ep + (q - sg) / ep = Ea + (q - sg) / (2 * ep) := by
  ring

/-- With the wall and the trapped sheet both at mid-film and the applied field set to the unpinning value sg/(2·ep), the left-domain field is (2·sg − q)/(2·ep). -/
theorem left_domain_field_at_unpinning_field (L ep q sg : ℝ) (hL : 0 < L) (hep : 0 < ep) (hq : 0 < q) (hsg : 0 < sg) :
    sg / (2 * ep) + q * ((-1) / 2 + 0 / L) / ep - sg * ((-1) / 2 + 0 / L) / ep = (2 * sg - q) / (2 * ep) := by
  ring

end FieldsInAFerroelectricFilmWith
